import Mathlib

/-!
# Drive gain of a saddle-fin channel over a plain recess

The channel of a recessed n-channel transistor runs down one trench wall, along the bottom and up the other wall. In a saddle fin, the gate also covers two side faces at the bottom. Each wall has channel length d and gated width W; the bottom has length Lb and gated width W + 2H, where H is the height of each side face. The plain recess has the same d, Lb and W, but H = 0.

The drive gain G is the saddle-fin drain current divided by that of the plain recess at equal gate and drain voltages. Premises are strong inversion, drift transport in the gradual-channel approximation below saturation, a channel potential that varies only along the path, equal mobility, gate capacitance per area and threshold voltage on all gated faces of both devices, and no contact resistance. They give G = (2d + Lb)/(2d + Lb·W/(W + 2H)).
-/

open Real

namespace DriveGainOfASaddleFin

/-- The derivative of the drive gain with respect to the side-face height H is 2W·Lb·(2d + Lb)/(2d(W + 2H) + Lb·W)². -/
theorem deriv_drive_gain_wrt_side_face_height (W H d Lb : ℝ) (hW : 0 < W) (hH : 0 < H) (hd : 0 < d) (hLb : 0 < Lb) :
    deriv (fun H ↦ (2 * d + Lb) / (2 * d + Lb * W / (W + 2 * H))) H = 2 * W * Lb * (2 * d + Lb) / (2 * d * (W + 2 * H) + Lb * W) ^ 2 := by
  have hder : HasDerivAt (fun H ↦ (2 * d + Lb) / (2 * d + Lb * W / (W + 2 * H))) _ H :=
    (hasDerivAt_const _ (2 * d + Lb)).fun_div (((hasDerivAt_const _ (Lb * W)).fun_div (((hasDerivAt_id' _).const_mul 2).const_add W) (by positivity)).const_add (2 * d)) (by positivity)
  rw [hder.deriv]
  field_simp
  ring

/-- The improvement in drive gain over the plain recess, G − 1, equals 2H·Lb/(2d(W + 2H) + Lb·W). -/
theorem drive_gain_sub_one_eq (W H d Lb G : ℝ) (hW : 0 < W) (hH : 0 < H) (hd : 0 < d) (hLb : 0 < Lb)
    (eG : G = (2 * d + Lb) / (2 * d + Lb * W / (W + 2 * H))) :
    G - 1 = 2 * H * Lb / (2 * d * (W + 2 * H) + Lb * W) := by
  subst eG
  field_simp
  ring

end DriveGainOfASaddleFin
